import Mathlib

/-!
# A simple cubic s band with first- and second-neighbour hopping

Consider a tight-binding s band on a simple cubic lattice with lattice constant a, first-neighbour hopping t > 0 and second-neighbour hopping t′. The symbol r is the ratio t′/t, taken positive wherever it appears in a theorem. The symbols x, y, z are the dimensionless components of the wavevector k, with (x, y, z) = a·k. The premise is the dispersion of the band energy E, in units of t:

E/t = −2(cos x + cos y + cos z) − 4r(cos x cos y + cos y cos z + cos z cos x).

The bracket multiplied by −4r is called the second-neighbour sum. In the coordinates (x, y, z), the symmetry points of the Brillouin zone used here are Γ = (0, 0, 0), X = (π, 0, 0), M = (π, π, 0) and R = (π, π, π).
-/

open Real

namespace ASimpleCubicSBandWith

/-- The derivative of E/t with respect to x, at fixed y and z, is 2 sin x [1 + 2r(cos y + cos z)]. -/
theorem band_energy_derivative_in_x (x y z r : ℝ) (hr : 0 < r) :
    deriv (fun x ↦ (-2) * (cos x + cos y + cos z) - 4 * r * (cos x * cos y + cos y * cos z + cos z * cos x)) x = 2 * sin x * (1 + 2 * r * (cos y + cos z)) := by
  have hder : HasDerivAt (fun x ↦ (-2) * (cos x + cos y + cos z) - 4 * r * (cos x * cos y + cos y * cos z + cos z * cos x)) _ x :=
    ((((hasDerivAt_id' _).cos.add_const (cos y)).add_const (cos z)).const_mul (-2)).fun_sub (((((hasDerivAt_id' _).cos.mul_const (cos y)).add_const (cos y * cos z)).fun_add ((hasDerivAt_id' _).cos.const_mul (cos z))).const_mul (4 * r))
  rw [hder.deriv]
  ring

/-- At Γ = (0, 0, 0) the band energy is E/t = −6 − 12r. -/
theorem band_energy_at_gamma (r : ℝ) (hr : 0 < r) :
    (-2) * (cos 0 + cos 0 + cos 0) - 4 * r * (cos 0 * cos 0 + cos 0 * cos 0 + cos 0 * cos 0) = (-6) - 12 * r := by
  simp
  ring

/-- For r = 1/4 the band is flat along the line (x, π, π), with E/t = 3 for every x. -/
theorem band_flat_on_line_x_pi_pi_at_quarter_ratio (x : ℝ) :
    (-2) * (cos x + cos π + cos π) - 4 * (1 / 4) * (cos x * cos π + cos π * cos π + cos π * cos x) = 3 := by
  simp
  ring

/-- Along the line (0, y, π) the second-neighbour sum equals −1 for every y. -/
theorem second_neighbour_sum_constant_on_line_zero_y_pi (y : ℝ) :
    cos 0 * cos y + cos y * cos π + cos π * cos 0 = -1 := by
  norm_num

end ASimpleCubicSBandWith
